import Mathlib

/-!
# Counting electron repulsion integrals in a Gaussian basis

Hartree–Fock repulsion integrals (ij|kl) are counted for Nn normalised s-type Gaussians. Two Gaussians have exponents al and be; XA and XB are their centres' coordinates along one Cartesian axis, and xx is the position along it.

For screening, all Gaussians share one exponent a, and their centres form a uniform continuum of density ρ on a segment of length L, so Nn = ρL. The Schwarz test keeps an integral if √((ij|ij)(kl|kl)) > ε, that is, if the separations within its two pairs satisfy R₁² + R₂² < Rc², where Rc² = (2/a) ln(2√(a/π)/ε) > 0. With x = L/Rc ≥ 1, the number of distinct integrals kept is ½(ρRc)⁴·Fx, where Fx = F(x) = πx²/4 − 2x/3 + 1/8 is taken as given. nux is the effective exponent, d ln(count)/d ln Nn = xF′(x)/F(x), at fixed ρ and Rc.
-/

open Real

namespace CountingElectronRepulsionIntegralsInA

/-- With M = Nn(Nn + 1)/2 distinct pairs of basis functions, the unscreened integral count M(M + 1)/2 equals Nn(Nn + 1)(Nn² + Nn + 2)/8. -/
theorem unscreened_integral_count_closed_form (Nn : ℝ) (hNn : 0 < Nn) :
    Nn * (Nn + 1) / 2 * (Nn * (Nn + 1) / 2 + 1) / 2 = Nn * (Nn + 1) * (Nn ^ 2 + Nn + 2) / 8 := by
  ring

/-- Along one axis, the quadratic al(xx − XA)² + be(xx − XB)² in the product of two Gaussians equals (al + be) times the squared distance from the weighted centre (al·XA + be·XB)/(al + be), plus the constant al·be/(al + be) · (XA − XB)². -/
theorem gaussian_product_complete_square (al be xx XA XB : ℝ) (hal : 0 < al) (hbe : 0 < be) :
    al * (xx - XA) ^ 2 + be * (xx - XB) ^ 2 = (al + be) * (xx - (al * XA + be * XB) / (al + be)) ^ 2 + al * be / (al + be) * (XA - XB) ^ 2 := by
  field_simp
  ring

/-- For positive Gaussian exponents, the derivative of the reduced exponent al·be/(al + be) with respect to al, at fixed be, is be²/(al + be)². -/
theorem reduced_exponent_derivative (al be : ℝ) (hal : 0 < al) (hbe : 0 < be) :
    deriv (fun al ↦ al * be / (al + be)) al = be ^ 2 / (al + be) ^ 2 := by
  have hder : HasDerivAt (fun al ↦ al * be / (al + be)) _ al :=
    ((hasDerivAt_id' _).mul_const be).fun_div ((hasDerivAt_id' _).add_const be) (by positivity)
  rw [hder.deriv]
  ring

/-- The scaled integral count F(x) = πx²/4 − 2x/3 + 1/8 satisfies xF′(x) − 2F(x) = 2x/3 − 1/4. -/
theorem scaled_count_x_deriv_minus_twice_count (x Fx : ℝ) (hx : 0 < x) (eFx : Fx = π * x ^ 2 / 4 - 2 * x / 3 + 1 / 8) :
    x * deriv (fun x ↦ π * x ^ 2 / 4 - 2 * x / 3 + 1 / 8) x - 2 * Fx = 2 * x / 3 - 1 / 4 := by
  subst eFx
  have hder : HasDerivAt (fun x ↦ π * x ^ 2 / 4 - 2 * x / 3 + 1 / 8) _ x :=
    (((((hasDerivAt_id' _).fun_pow 2).const_mul π).div_const 4).fun_sub (((hasDerivAt_id' _).const_mul 2).div_const 3)).add_const (1 / 8)
  rw [hder.deriv]
  ring

/-- For F(x) = πx²/4 − 2x/3 + 1/8, at positive x where the denominators do not vanish, the logarithmic slope xF′(x)/F(x) equals nux = 2 + (16x − 6)/(6πx² − 16x + 3). -/
theorem effective_exponent_closed_form (x Fx nux : ℝ) (hx : 0 < x) (hne : 6 * π * x ^ 2 - 16 * x + 3 ≠ 0) (hne1 : Fx ≠ 0)
    (eFx : Fx = π * x ^ 2 / 4 - 2 * x / 3 + 1 / 8)
    (enux : nux = 2 + (16 * x - 6) / (6 * π * x ^ 2 - 16 * x + 3)) :
    x * deriv (fun x ↦ π * x ^ 2 / 4 - 2 * x / 3 + 1 / 8) x / Fx = nux := by
  subst enux eFx
  have hder : HasDerivAt (fun x ↦ π * x ^ 2 / 4 - 2 * x / 3 + 1 / 8) _ x :=
    (((((hasDerivAt_id' _).fun_pow 2).const_mul π).div_const 4).fun_sub (((hasDerivAt_id' _).const_mul 2).div_const 3)).add_const (1 / 8)
  rw [hder.deriv]
  grind

end CountingElectronRepulsionIntegralsInA
